import Mathlib

/-!
# Edges of the stability window of a Cu(I) benzotriazole film on copper

A CuBTA film on copper is in contact with a solution of benzotriazole (BTAH) and Cu²⁺. At the lower edge of its stability window the film is reduced to metal, CuBTA + H⁺ + e⁻ ⇌ Cu + BTAH; at the upper edge it is oxidised to Cu(II), the reverse of Cu²⁺ + BTAH + e⁻ ⇌ CuBTA + H⁺. The Nernst equation, with pure solids and activity coefficients of one, gives the edge potentials as p + v·log(w/b) and q + v·log(y·b/w).

Here p and q are the standard reduction potentials of the first and second reaction, v = RT/F, b is the concentration of neutral BTAH, w is the concentration of H⁺ in the same unit, and y is the concentration of free Cu²⁺ divided by the standard concentration. The logarithm is natural, and all these quantities are positive.
-/

open Real

namespace EdgesOfTheStabilityWindowOf

/-- At fixed H⁺ concentration, the derivative of the lower edge potential with respect to the BTAH concentration b is −v/b. -/
theorem deriv_lower_edge_wrt_btah (v p b w : ℝ) (hv : 0 < v) (hp : 0 < p) (hb : 0 < b) (hw : 0 < w) :
    deriv (fun b ↦ p + v * log (w / b)) b = (-v) / b := by
  have hder : HasDerivAt (fun b ↦ p + v * log (w / b)) _ b :=
    ((((hasDerivAt_const _ w).fun_div (hasDerivAt_id' _) (by positivity)).log (by positivity)).const_mul v).const_add p
  rw [hder.deriv]
  field_simp
  ring

/-- At fixed concentrations of H⁺ and free Cu²⁺, the derivative of the upper edge potential with respect to the BTAH concentration b is v/b. -/
theorem deriv_upper_edge_wrt_btah (v q b w y : ℝ) (hv : 0 < v) (hq : 0 < q) (hb : 0 < b) (hw : 0 < w) (hy : 0 < y) :
    deriv (fun b ↦ q + v * log (y * b / w)) b = v / b := by
  have hder : HasDerivAt (fun b ↦ q + v * log (y * b / w)) _ b :=
    (((((hasDerivAt_id' _).const_mul y).div_const w).log (by positivity)).const_mul v).const_add q
  rw [hder.deriv]
  field_simp

end EdgesOfTheStabilityWindowOf
